import Mathlib

/-!
# Diffusion and recombination in an I⁺–I⁻ afterglow

In an iodine afterglow without electrons, I⁺ and I⁻ diffuse to two parallel plates and recombine with each other. The plasma is quasineutral: both ions have the local density dens, with derivative grad along the plate normal. Their mobilities are up (I⁺) and um (I⁻), their diffusion coefficients dp and dm, and Ef is the electric field. For ions at the gas temperature T, V0 = k_BT/e and r = um/up.

For the decay, the density profile is assumed to keep a cosine shape that vanishes at the plates. The mean density n of either ion, initially n₀, then obeys dn/dt = −νn − κn², with diffusion rate ν and volume-averaged recombination coefficient κ. In the theorems, y = n/n₀, tau = νt, b = κn₀/ν and q = 1/b.
-/

open Real

namespace DiffusionAndRecombinationInAnI

/-- In the given electric field, the positive and negative ions have equal fluxes. -/
theorem ion_fluxes_equal_in_ambipolar_field (up um dp dm grad dens Ef : ℝ) (hup : 0 < up) (hum : 0 < um) (hdp : 0 < dp)
    (hdm : 0 < dm) (hgrad : 0 < grad) (hdens : 0 < dens)
    (eEf : Ef = (dp - dm) / (up + um) * grad / dens) :
    (-dp) * grad + up * dens * Ef = (-dm) * grad - um * dens * Ef := by
  subst eEf
  field_simp
  ring

/-- In the same field, the flux of the positive ions is that of pure diffusion with the coefficient (up·dm + um·dp)/(up + um). -/
theorem positive_ion_flux_eq_ambipolar_diffusion (up um dp dm grad dens Ef : ℝ) (hup : 0 < up) (hum : 0 < um) (hdp : 0 < dp)
    (hdm : 0 < dm) (hgrad : 0 < grad) (hdens : 0 < dens)
    (eEf : Ef = (dp - dm) / (up + um) * grad / dens) :
    (-dp) * grad + up * dens * Ef = (-(up * dm + um * dp)) / (up + um) * grad := by
  subst eEf
  field_simp
  ring

/-- If both ions obey the Einstein relation at the same temperature, their joint diffusion coefficient is 2r/(1 + r) times that of the positive ion, up·V0. -/
theorem ambipolar_coefficient_from_mobility_ratio (r V0 up : ℝ) (hr : 0 < r) (hV0 : 0 < V0) (hup : 0 < up) :
    (up * r * up * V0 + r * up * up * V0) / (up + r * up) = 2 * r / (1 + r) * up * V0 := by
  field_simp
  ring

/-- The density formula y = e^(−tau)/(1 + b(1 − e^(−tau))) satisfies the rate equation dy/dtau = −y − b·y², with one loss term for diffusion and one for recombination. -/
theorem density_satisfies_rate_equation (tau b y : ℝ) (htau : 0 < tau) (hb : 0 < b) (hne : 1 + b * (1 - exp (-tau)) ≠ 0)
    (ey : y = exp (-tau) / (1 + b * (1 - exp (-tau)))) :
    deriv (fun tau ↦ exp (-tau) / (1 + b * (1 - exp (-tau)))) tau = (-y) - b * y ^ 2 := by
  subst ey
  have hder : HasDerivAt (fun tau ↦ exp (-tau) / (1 + b * (1 - exp (-tau)))) _ tau :=
    (hasDerivAt_id' _).fun_neg.exp.fun_div ((((hasDerivAt_id' _).fun_neg.exp.const_sub 1).const_mul b).const_add 1) hne
  rw [hder.deriv]
  field_simp

/-- At time zero the density formula gives y = 1, the initial density. -/
theorem density_formula_initial_value (b : ℝ) (hb : 0 < b) (hne : 1 + b * (1 - exp (-0)) ≠ 0) :
    exp (-0) / (1 + b * (1 - exp (-0))) = 1 := by
  norm_num

/-- The combination b·y/(1 + b·y) equals its initial value b/(1 + b) times e^(−tau), so it decays purely exponentially. -/
theorem saturation_ratio_decays_exponentially (tau b y : ℝ) (htau : 0 < tau) (hb : 0 < b) (hne : 1 + b * (1 - exp (-tau)) ≠ 0)
    (hne1 : 1 + b * y ≠ 0) (ey : y = exp (-tau) / (1 + b * (1 - exp (-tau)))) :
    b * y / (1 + b * y) = b / (1 + b) * exp (-tau) := by
  subst ey
  grind

/-- At fixed tau, the derivative of the density y with respect to b at b = 0 is −e^(−tau)(1 − e^(−tau)). This is the first-order effect of weak recombination on the decay. -/
theorem weak_recombination_first_order_coefficient (tau : ℝ) (htau : 0 < tau) (hne : 1 + 0 * (1 - exp (-tau)) ≠ 0) :
    deriv (fun b ↦ exp (-tau) / (1 + b * (1 - exp (-tau)))) 0 = (-exp (-tau)) * (1 - exp (-tau)) := by
  have hder : HasDerivAt (fun b ↦ exp (-tau) / (1 + b * (1 - exp (-tau)))) _ 0 :=
    (hasDerivAt_const _ (exp (-tau))).fun_div (((hasDerivAt_id' _).mul_const (1 - exp (-tau))).const_add 1) (by positivity)
  rw [hder.deriv]
  ring

/-- The density in units of ν/κ, which is b·y, equals 1/((1 + 1/b)e^(tau) − 1). -/
theorem scaled_density_in_terms_of_inverse_b (tau b y : ℝ) (htau : 0 < tau) (hb : 0 < b) (hne : 1 + b * (1 - exp (-tau)) ≠ 0)
    (hne1 : (1 + 1 / b) * exp tau - 1 ≠ 0) (ey : y = exp (-tau) / (1 + b * (1 - exp (-tau)))) :
    b * y = 1 / ((1 + 1 / b) * exp tau - 1) := by
  subst ey
  simp only [Real.exp_add, Real.exp_sub, Real.exp_neg]
  field_simp
  ring

/-- At fixed tau, the derivative of the scaled density 1/((1 + q)e^(tau) − 1) with respect to q at q = 0 is −e^(tau)/(e^(tau) − 1)². This is the first-order correction in 1/b for strong recombination. -/
theorem strong_recombination_first_order_coefficient (tau : ℝ) (htau : 0 < tau) (hne : (1 + 0) * exp tau - 1 ≠ 0)
    (hne1 : (exp tau - 1) ^ 2 ≠ 0) :
    deriv (fun q ↦ 1 / ((1 + q) * exp tau - 1)) 0 = (-exp tau) / (exp tau - 1) ^ 2 := by
  have hder : HasDerivAt (fun q ↦ 1 / ((1 + q) * exp tau - 1)) _ 0 :=
    (hasDerivAt_const _ 1).fun_div ((((hasDerivAt_id' _).const_add 1).mul_const (exp tau)).sub_const 1) (by positivity)
  rw [hder.deriv]
  ring

end DiffusionAndRecombinationInAnI
